import Mathlib

/-!
# Temperature profile and optimum current of a thermoelectric cooler with contact resistance

A p-type thermoelectric leg of length LL carries a steady current density jj from its cold end (temperature Tcs, position xx = 0) to its hot end (temperature Ths, xx = LL). Heat and current flow along the leg only. Its Seebeck coefficient sb, resistivity rr and thermal conductivity kk are constant. Each contact has specific resistivity gg (resistance times area) and no thermal resistance, and releases its Joule heat in the contact plane.

The temperature profile in the leg is taken as Tcs + (Ths − Tcs)·xx/LL + rr·jj²·xx·(LL − xx)/(2·kk). With no external heat load on the cold electrode, dep is the temperature depression Ths − Tcs at current density jj. For given Tcs, depmax is its largest value and jopt = sb·Tcs/(rr·LL + 2·gg) is the current density that gives it.
-/

open Real

namespace TemperatureProfileAndOptimumCurrentOf

/-- At the cold end of the leg, the temperature profile takes the value Tcs. -/
theorem temperature_profile_at_cold_end (rr kk LL Tcs Ths jj : ℝ) (hrr : 0 < rr) (hkk : 0 < kk) (hLL : 0 < LL) (hTcs : 0 < Tcs)
    (hThs : 0 < Ths) (hjj : 0 < jj) :
    Tcs + (Ths - Tcs) * 0 / LL + rr * jj ^ 2 * 0 * (LL - 0) / (2 * kk) = Tcs := by
  ring

/-- At the hot end of the leg, the temperature profile takes the value Ths. -/
theorem temperature_profile_at_hot_end (rr kk LL Tcs Ths jj : ℝ) (hrr : 0 < rr) (hkk : 0 < kk) (hLL : 0 < LL) (hTcs : 0 < Tcs)
    (hThs : 0 < Ths) (hjj : 0 < jj) :
    Tcs + (Ths - Tcs) * LL / LL + rr * jj ^ 2 * LL * (LL - LL) / (2 * kk) = Ths := by
  field_simp
  ring

/-- For the given temperature profile, thermal conductivity times the temperature gradient at the cold end equals kk·(Ths − Tcs)/LL plus half of the leg's Joule heat per area. -/
theorem conducted_heat_at_cold_end (rr kk LL Tcs Ths jj : ℝ) (hrr : 0 < rr) (hkk : 0 < kk) (hLL : 0 < LL) (hTcs : 0 < Tcs)
    (hThs : 0 < Ths) (hjj : 0 < jj) :
    kk * deriv (fun xx ↦ Tcs + (Ths - Tcs) * xx / LL + rr * jj ^ 2 * xx * (LL - xx) / (2 * kk)) 0 = kk * (Ths - Tcs) / LL + rr * LL * jj ^ 2 / 2 := by
  have hder : HasDerivAt (fun xx ↦ Tcs + (Ths - Tcs) * xx / LL + rr * jj ^ 2 * xx * (LL - xx) / (2 * kk)) _ 0 :=
    ((((hasDerivAt_id' _).const_mul (Ths - Tcs)).div_const LL).const_add Tcs).fun_add ((((hasDerivAt_id' _).const_mul (rr * jj ^ 2)).fun_mul ((hasDerivAt_id' _).const_sub LL)).div_const (2 * kk))
  rw [hder.deriv]
  field_simp
  ring

/-- The no-load temperature depression at current density jj equals depmax minus LL·(rr·LL + 2·gg)/(2·kk) times the square of the difference between jj and jopt. -/
theorem depression_as_completed_square (sb rr kk LL gg Tcs jj dep depmax jopt : ℝ) (hsb : 0 < sb) (hrr : 0 < rr) (hkk : 0 < kk)
    (hLL : 0 < LL) (hgg : 0 < gg) (hTcs : 0 < Tcs) (hjj : 0 < jj)
    (edep : dep = LL / kk * (sb * Tcs * jj - (rr * LL + 2 * gg) * jj ^ 2 / 2))
    (edepmax : depmax = sb ^ 2 / (rr * kk) * Tcs ^ 2 / 2 / (1 + 2 * gg / (rr * LL)))
    (ejopt : jopt = sb * Tcs / (rr * LL + 2 * gg)) :
    dep = depmax - LL * (rr * LL + 2 * gg) / (2 * kk) * (jj - jopt) ^ 2 := by
  subst ejopt edepmax edep
  field_simp
  ring

/-- At the current density jopt, the no-load temperature depression equals depmax, which is half the material's figure of merit sb²/(rr·kk) times Tcs², divided by 1 + 2·gg/(rr·LL). -/
theorem depression_at_optimum_current (sb rr kk LL gg Tcs depmax jopt : ℝ) (hsb : 0 < sb) (hrr : 0 < rr) (hkk : 0 < kk)
    (hLL : 0 < LL) (hgg : 0 < gg) (hTcs : 0 < Tcs)
    (edepmax : depmax = sb ^ 2 / (rr * kk) * Tcs ^ 2 / 2 / (1 + 2 * gg / (rr * LL)))
    (ejopt : jopt = sb * Tcs / (rr * LL + 2 * gg)) :
    LL / kk * (sb * Tcs * jopt - (rr * LL + 2 * gg) * jopt ^ 2 / 2) = depmax := by
  subst ejopt edepmax
  field_simp
  ring

end TemperatureProfileAndOptimumCurrentOf
